# The energy of a real two-electron singlet in its natural orbitals: the Löwdin–Shull form in a finite basis

Put two electrons into two real orthonormal orbitals $\chi_0,\chi_1$, one in each, coupled to a singlet. The spatial wavefunction is $(\chi_0\chi_1+\chi_1\chi_0)/\sqrt2$, where the first factor belongs to electron 1 and the second to electron 2. Now take the orbitals $\chi_\pm=(\chi_0\pm\chi_1)/\sqrt2$. Multiplying out gives $\chi_+\chi_+-\chi_-\chi_-=\chi_0\chi_1+\chi_1\chi_0$, so the same state is

$$\tfrac{1}{\sqrt2}\,\chi_+\chi_+-\tfrac{1}{\sqrt2}\,\chi_-\chi_- .$$

Only doubly occupied pairs remain, with amplitudes $c_+=1/\sqrt2$ and $c_-=-1/\sqrt2$. In matrix language, the coefficient matrix $\psi$ with entries $\psi(0,1)=\psi(1,0)=1/\sqrt2$ and zeros elsewhere has been diagonalised.

The same works for every real symmetric $\psi$ in a finite orthonormal basis. If $\psi$ is normalised, its energy then needs, besides the integrals, only one amplitude $c_p$ per orbital:

$$E=2\sum_p c_p^2\,h'(p,p)+\sum_{p,q}c_pc_q\,V'(pp,qq).$$

Here $h'$ and $V'$ are the one- and two-electron integrals in the new orbitals. For one-matrix functional theory this is an exact energy expression, restricted to real two-electron singlets in a finite basis, with which approximate functionals can be compared.

## Orbitals, integrals and the pair wavefunction

In Lean 4 with Mathlib:

```lean
import Mathlib

open Matrix
open scoped Kronecker

namespace LowdinShullSinglet

noncomputable section

variable {n : Type*} [Fintype n] [DecidableEq n]
```

The type `n` is the finite set of orbital labels. A `Matrix n n ℝ` is a real matrix with rows and columns labelled by orbitals.

```lean
/-- The two-electron Hamiltonian `h ⊗ 1 + 1 ⊗ h + V` on pairs of orbitals. -/
def hamiltonian (h : Matrix n n ℝ) (V : Matrix (n × n) (n × n) ℝ) :
    Matrix (n × n) (n × n) ℝ :=
  h ⊗ₖ (1 : Matrix n n ℝ) + (1 : Matrix n n ℝ) ⊗ₖ h + V
```

This is $H=h\otimes1+1\otimes h+V$, written `hamiltonian h V`. Its rows and columns are labelled by pairs in `n × n`, and `⊗ₖ` is the Kronecker product. The identity factors mean that the starting orbitals are orthonormal. The interaction of the one electron pair enters once, without a factor $\tfrac12$. Both `h` and `V` are arbitrary real matrices; not even their symmetry is required.

```lean
/-- The pair wavefunction `ψ(p,q)` read as a vector indexed by pairs of orbitals. -/
def pairVec (ψ : Matrix n n ℝ) : n × n → ℝ := fun x => ψ x.1 x.2
```

`pairVec ψ` is the matrix $\psi(p,q)$ read as a vector with a pair as its index. Spin does not appear in the file: the antisymmetric singlet spin function is understood, and it is the reason for taking $\psi$ symmetric.

```lean
/-- The energy expectation value `⟨ψ, (h ⊗ 1 + 1 ⊗ h + V) ψ⟩`. -/
def energy (h : Matrix n n ℝ) (V : Matrix (n × n) (n × n) ℝ) (ψ : Matrix n n ℝ) : ℝ :=
  pairVec ψ ⬝ᵥ (hamiltonian h V *ᵥ pairVec ψ)
```

This is $\langle\psi,H\psi\rangle$, with `*ᵥ` for matrix times vector and `⬝ᵥ` for the dot product. There is no division by the norm, so it is the expectation value when $\psi$ is normalised.

```lean
/-- One-electron integrals in the orbitals given by the columns of `U`. -/
def oneInt (U h : Matrix n n ℝ) : Matrix n n ℝ := Uᵀ * h * U
```

The columns of `U` are the new orbitals, and $h'=U^{\mathsf T}hU$.

```lean
/-- Two-electron integrals in the orbitals given by the columns of `U`. -/
def twoInt (U : Matrix n n ℝ) (V : Matrix (n × n) (n × n) ℝ) :
    Matrix (n × n) (n × n) ℝ :=
  (Uᵀ ⊗ₖ Uᵀ) * V * (U ⊗ₖ U)
```

Likewise $V'=(U^{\mathsf T}\otimes U^{\mathsf T})\,V\,(U\otimes U)$.

```lean
/-- The one-matrix `ψ ψᵀ` of the pair, per spin direction. -/
def oneMatrix (ψ : Matrix n n ℝ) : Matrix n n ℝ := ψ * ψᵀ
```

The one-matrix per spin direction is $\psi\psi^{\mathsf T}$. For normalised $\psi$ its trace is one, so the spin-summed occupations are twice its eigenvalues.

```lean
/-- The Löwdin–Shull expression `2 ∑ c_p² h(p,p) + ∑ c_p c_q V(pp,qq)`. -/
def lowdinShull (h : Matrix n n ℝ) (V : Matrix (n × n) (n × n) ℝ) (c : n → ℝ) : ℝ :=
  2 * ∑ p, c p ^ 2 * h p p + ∑ p, ∑ q, c p * c q * V (p, p) (q, q)
```

This is the Löwdin–Shull expression. `V (p, p) (q, q)` is the matrix element between the pair state $pp$ and the pair state $qq$. For the Coulomb repulsion and real orbitals it is the exchange integral of $p$ and $q$, not the Coulomb integral that chemists write as $(pp|qq)$.

## Changing the orbitals

```lean
omit [DecidableEq n] in
/-- Rotating both orbital indices of a pair wavefunction is the action of `U ⊗ U`. -/
theorem pairVec_rotate (U φ : Matrix n n ℝ) :
    pairVec (U * φ * Uᵀ) = (U ⊗ₖ U) *ᵥ pairVec φ := by
  ext ⟨p, q⟩
  simp only [pairVec, Matrix.mulVec, dotProduct, Matrix.mul_apply, Fintype.sum_prod_type,
    Matrix.kroneckerMap_apply, Matrix.transpose_apply, Finset.sum_mul]
  rw [Finset.sum_comm]
  refine Finset.sum_congr rfl fun r _ => Finset.sum_congr rfl fun s _ => ?_
  ring
```

A `theorem` gives its hypotheses in brackets, its claim after the colon and its proof after `:= by`. The claim here is that replacing $\varphi$ by $U\varphi U^{\mathsf T}$ acts on the pair vector as $U\otimes U$. By hand,

$$(U\varphi U^{\mathsf T})(p,q)=\sum_{r,s}U(p,r)\,\varphi(r,s)\,U(q,s)=\sum_{r,s}(U\otimes U)(pq,rs)\,\varphi(r,s).$$

The `simp only` line writes out both sides as sums, `Finset.sum_comm` exchanges the order of summation, and `ring` reorders the factors.

```lean
/-- The energy of a rotated wavefunction is the energy of the original one
with the integrals transformed to the new orthonormal orbitals. -/
theorem energy_rotate {U : Matrix n n ℝ} (hU : Uᵀ * U = 1) (h : Matrix n n ℝ)
    (V : Matrix (n × n) (n × n) ℝ) (φ : Matrix n n ℝ) :
    energy h V (U * φ * Uᵀ) = energy (oneInt U h) (twoInt U V) φ := by
  have hK : (U ⊗ₖ U)ᵀ = Uᵀ ⊗ₖ Uᵀ := by
    ext ⟨a, b⟩ ⟨c, d⟩
    rfl
  -- orthogonality keeps the identity factors of the one-electron terms
  have hH : (Uᵀ ⊗ₖ Uᵀ) * hamiltonian h V * (U ⊗ₖ U)
      = hamiltonian (oneInt U h) (twoInt U V) := by
    simp only [hamiltonian, oneInt, twoInt, Matrix.mul_add, Matrix.add_mul,
      ← Matrix.mul_kronecker_mul, Matrix.mul_one, hU]
  unfold energy
  rw [pairVec_rotate, ← hH, ← hK, ← Matrix.mulVec_mulVec, ← Matrix.mulVec_mulVec,
    Matrix.dotProduct_mulVec (pairVec φ) (U ⊗ₖ U)ᵀ, Matrix.vecMul_transpose]
```

The hypothesis `hU` says $U^{\mathsf T}U=1$: the columns are orthonormal and, since $U$ is square, form a basis. Write $v$ for the pair vector of $\varphi$ and $K=U\otimes U$. Then

$$(Kv)^{\mathsf T}H(Kv)=v^{\mathsf T}(K^{\mathsf T}HK)v,$$

$$K^{\mathsf T}HK=U^{\mathsf T}hU\otimes U^{\mathsf T}U+U^{\mathsf T}U\otimes U^{\mathsf T}hU+K^{\mathsf T}VK=h'\otimes1+1\otimes h'+V'.$$

In the proof, `hK` is $K^{\mathsf T}=U^{\mathsf T}\otimes U^{\mathsf T}$ and `hH` is the second display. The closing `rw`, which replaces equals by equals, carries out the first.

## Only doubly occupied pairs contribute

```lean
/-- For a diagonal pair wavefunction the energy is the Löwdin–Shull expression. -/
theorem energy_diagonal (h : Matrix n n ℝ) (V : Matrix (n × n) (n × n) ℝ) (c : n → ℝ) :
    energy h V (diagonal c) = lowdinShull h V c := by
  -- only doubly occupied pairs contribute
  have key : energy h V (diagonal c)
      = ∑ p, ∑ q, c p * c q * hamiltonian h V (p, p) (q, q) := by
    simp only [energy, pairVec, Matrix.mulVec, dotProduct, Fintype.sum_prod_type,
      Matrix.diagonal_apply, ite_mul, mul_ite, zero_mul, mul_zero, Finset.sum_ite_eq,
      Finset.mem_univ, if_true]
    refine Finset.sum_congr rfl fun p _ => ?_
    rw [Finset.mul_sum]
    refine Finset.sum_congr rfl fun q _ => ?_
    ring
  rw [key]
  simp only [lowdinShull, hamiltonian, Matrix.add_apply, Matrix.kroneckerMap_apply,
    Matrix.one_apply, mul_add, Finset.sum_add_distrib, mul_ite, ite_mul, mul_one, one_mul,
    mul_zero, zero_mul, Finset.sum_ite_eq, Finset.mem_univ, if_true, pow_two]
  ring
```

For $\psi(p,q)=c_p\delta_{pq}$ the fourfold sum in the energy loses two of its indices:

$$E=\sum_{p,q}c_pc_q\,H(pp,qq),\qquad H(pp,qq)=2\,\delta_{pq}\,h(p,p)+V(pp,qq).$$

Inserting the second formula into the first gives the Löwdin–Shull expression. The intermediate claim `key` is the first formula; the final `simp only` inserts the second and evaluates the Kronecker deltas.

```lean
/-- If `ψ` is diagonal with amplitudes `c` in some orthonormal orbitals, its one-matrix is
diagonal in the same orbitals with occupations `c_p²`. -/
theorem oneMatrix_rotate {U : Matrix n n ℝ} (hU : Uᵀ * U = 1) (c : n → ℝ) :
    oneMatrix (U * diagonal c * Uᵀ) = U * diagonal (fun p => c p ^ 2) * Uᵀ := by
  have h1 : oneMatrix (U * diagonal c * Uᵀ)
      = U * diagonal c * (Uᵀ * U) * diagonal c * Uᵀ := by
    simp only [oneMatrix, Matrix.transpose_mul, Matrix.transpose_transpose,
      Matrix.diagonal_transpose, Matrix.mul_assoc]
  rw [h1, hU, Matrix.mul_one, Matrix.mul_assoc U, Matrix.diagonal_mul_diagonal]
  simp only [pow_two]
```

Let $D=\mathrm{diag}(c)$ and $\psi=UDU^{\mathsf T}$. Then

$$\psi\psi^{\mathsf T}=UD\,(U^{\mathsf T}U)\,DU^{\mathsf T}=UD^2U^{\mathsf T}.$$

The orbitals that diagonalise $\psi$ are therefore natural orbitals, with occupations $c_p^2$ per spin. The step `h1` brings the factor $U^{\mathsf T}U$ together, and `hU` removes it.

```lean
/-- The squared Frobenius norm of the pair wavefunction is the sum of the squared amplitudes. -/
theorem norm_rotate {U : Matrix n n ℝ} (hU : Uᵀ * U = 1) (c : n → ℝ) :
    ∑ p, ∑ q, (U * diagonal c * Uᵀ) p q ^ 2 = ∑ p, c p ^ 2 := by
  have h1 (φ : Matrix n n ℝ) : ∑ p, ∑ q, φ p q ^ 2 = (oneMatrix φ).trace := by
    simp only [oneMatrix, Matrix.trace, Matrix.diag_apply, Matrix.mul_apply,
      Matrix.transpose_apply, pow_two]
  rw [h1, oneMatrix_rotate hU, Matrix.trace_mul_comm, ← Matrix.mul_assoc, hU,
    Matrix.one_mul, Matrix.trace_diagonal]
```

The squared Frobenius norm is the trace of the one-matrix, which is `h1` here. Cyclicity of the trace then gives

$$\sum_{p,q}\psi(p,q)^2=\operatorname{tr}(UD^2U^{\mathsf T})=\operatorname{tr}(U^{\mathsf T}UD^2)=\sum_pc_p^2 .$$

## The energy of any normalised real singlet

```lean
/-- Every normalised real symmetric pair wavefunction is diagonal in some orthonormal orbitals,
and there its energy is the Löwdin–Shull expression for every choice of `h` and `V`. -/
theorem lowdin_shull (ψ : Matrix n n ℝ) (hψ : ψ.IsSymm) (hn : ∑ p, ∑ q, ψ p q ^ 2 = 1) :
    ∃ (U : Matrix n n ℝ) (c : n → ℝ), Uᵀ * U = 1 ∧ ψ = U * diagonal c * Uᵀ ∧
      ∑ p, c p ^ 2 = 1 ∧
      ∀ (h : Matrix n n ℝ) (V : Matrix (n × n) (n × n) ℝ),
        energy h V ψ = lowdinShull (oneInt U h) (twoInt U V) c := by
  -- the spectral theorem supplies the orbitals and amplitudes
  obtain ⟨U, c, hU, hd⟩ : ∃ (U : Matrix n n ℝ) (c : n → ℝ),
      Uᵀ * U = 1 ∧ ψ = U * diagonal c * Uᵀ := by
    have hH : ψ.IsHermitian := by
      rw [Matrix.IsHermitian, Matrix.conjTranspose_eq_transpose_of_trivial]
      exact hψ
    have hs := hH.spectral_theorem
    rw [Unitary.conjStarAlgAut_apply] at hs
    refine ⟨(hH.eigenvectorUnitary : Matrix n n ℝ), hH.eigenvalues, ?_, ?_⟩
    · rw [← Matrix.conjTranspose_eq_transpose_of_trivial]
      exact Unitary.coe_star_mul_self hH.eigenvectorUnitary
    · rw [← Matrix.conjTranspose_eq_transpose_of_trivial]
      exact hs
  refine ⟨U, c, hU, hd, ?_, fun h V => ?_⟩
  · rw [← norm_rotate hU c, ← hd]
    exact hn
  · rw [hd, energy_rotate hU, energy_diagonal]
```

In words: if $\psi$ is real, symmetric and normalised, there are an orthogonal $U$ and real amplitudes $c$ with $\psi=UDU^{\mathsf T}$ and $\sum_pc_p^2=1$, and the energy has the Löwdin–Shull form for all $h$ and $V$. The order of the quantifiers matters: `∃` for $U$ and $c$ comes before `∀` for $h$ and $V$, so the orbitals depend on the state alone and serve every Hamiltonian.

By hand, a real symmetric matrix has an orthonormal eigenbasis. Its eigenvectors are the columns of $U$ and its eigenvalues are the $c_p$. The norm formula gives $\sum_pc_p^2=1$. Rotating to the new orbitals and using the diagonal case gives the energy.

The proof follows the same order. `hH` restates symmetry as Hermiticity, which is the same for real matrices, and `hH.spectral_theorem` supplies the decomposition. The last line is the energy argument: `energy_rotate`, then `energy_diagonal`.

```lean
/-- The energy of a normalised real singlet in terms of suitable natural orbitals `U`, their
occupations `ν` and a sign `f_p = ±1` for each orbital. -/
theorem energy_of_occupations (ψ : Matrix n n ℝ) (hψ : ψ.IsSymm)
    (hn : ∑ p, ∑ q, ψ p q ^ 2 = 1) :
    ∃ (U : Matrix n n ℝ) (ν f : n → ℝ), Uᵀ * U = 1 ∧
      oneMatrix ψ = U * diagonal ν * Uᵀ ∧ (∀ p, 0 ≤ ν p) ∧ ∑ p, ν p = 1 ∧
      (∀ p, f p = 1 ∨ f p = -1) ∧
      ∀ (h : Matrix n n ℝ) (V : Matrix (n × n) (n × n) ℝ),
        energy h V ψ = 2 * ∑ p, ν p * oneInt U h p p +
          ∑ p, ∑ q, f p * f q * (Real.sqrt (ν p) * Real.sqrt (ν q)) *
            twoInt U V (p, p) (q, q) := by
  obtain ⟨U, c, hU, hd, hc, hE⟩ := lowdin_shull ψ hψ hn
  -- each amplitude is a sign times the root of its occupation
  have hsign : ∀ p, ∃ s : ℝ, (s = 1 ∨ s = -1) ∧ s * Real.sqrt (c p ^ 2) = c p := by
    intro p
    rcases le_total 0 (c p) with hp | hp
    · exact ⟨1, Or.inl rfl, by rw [Real.sqrt_sq hp, one_mul]⟩
    · exact ⟨-1, Or.inr rfl, by rw [Real.sqrt_sq_eq_abs, abs_of_nonpos hp]; ring⟩
  choose f hf1 hf2 using hsign
  refine ⟨U, fun p => c p ^ 2, f, hU, ?_, fun p => sq_nonneg _, hc, hf1, fun h V => ?_⟩
  · rw [hd, oneMatrix_rotate hU]
  · rw [hE, lowdinShull]
    congr 1
    refine Finset.sum_congr rfl fun p _ => Finset.sum_congr rfl fun q _ => ?_
    calc c p * c q * twoInt U V (p, p) (q, q)
        = (f p * Real.sqrt (c p ^ 2)) * (f q * Real.sqrt (c q ^ 2)) *
            twoInt U V (p, p) (q, q) := by rw [hf2 p, hf2 q]
      _ = _ := by ring
```

The energy is now written with the occupations $\nu_p=c_p^2$ and signs $f_p=\pm1$, where $c_p=f_p\sqrt{\nu_p}$:

$$E=2\sum_p\nu_p\,h'(p,p)+\sum_{p,q}f_pf_q\sqrt{\nu_p\nu_q}\;V'(pp,qq).$$

The step `hsign` finds a sign for each orbital by treating $c_p\ge0$ and $c_p\le0$ separately, and `choose` collects these signs into one function `f`.

The one-matrix does not supply everything in this formula. The signs come from $\psi$, and where occupations coincide, the one-matrix alone may not single out orbitals in which $\psi$ is diagonal. In the opening example the one-matrix is half the identity, so $\chi_0,\chi_1$ are natural orbitals too, yet $\psi$ is diagonal only in $\chi_\pm$, up to their signs and order. The theorem accordingly says that suitable natural orbitals exist, not that any set will do.

## Lower bounds and relative signs

```lean
/-- A number bounds all normalised singlet energies from below exactly when it bounds the
Löwdin–Shull expression over all orthonormal orbitals and normalised amplitudes. -/
theorem lower_bound_iff (h : Matrix n n ℝ) (V : Matrix (n × n) (n × n) ℝ) (E : ℝ) :
    (∀ ψ : Matrix n n ℝ, ψ.IsSymm → ∑ p, ∑ q, ψ p q ^ 2 = 1 → E ≤ energy h V ψ) ↔
      ∀ (U : Matrix n n ℝ) (c : n → ℝ), Uᵀ * U = 1 → ∑ p, c p ^ 2 = 1 →
        E ≤ lowdinShull (oneInt U h) (twoInt U V) c := by
  constructor
  · intro H U c hU hc
    rw [← energy_diagonal, ← energy_rotate hU]
    refine H _ ?_ ((norm_rotate hU c).trans hc)
    simp only [Matrix.IsSymm, Matrix.transpose_mul, Matrix.transpose_transpose,
      Matrix.diagonal_transpose, Matrix.mul_assoc]
  · intro H ψ hψ hn
    obtain ⟨U, c, hU, -, hc, hE⟩ := lowdin_shull ψ hψ hn
    rw [hE]
    exact H U c hU hc
```

A number $E$ lies below all normalised singlet energies exactly when it lies below the Löwdin–Shull expression for all orthonormal orbitals and normalised amplitudes. A variational search may thus run over $U$ and $c$ instead of $\psi$, within real wavefunctions in the given finite basis.

For the direction from left to right, any $U$ and $c$ define $\psi=UDU^{\mathsf T}$, which is symmetric, normalised and has the required energy. For the converse, `lowdin_shull` turns a given $\psi$ into some $U$ and $c$. The two directions are the two bullets after `constructor`.

```lean
/-- In two orbitals, flipping the sign of one amplitude leaves the one-matrix unchanged and changes
the energy of `(a, b)` by `-2ab (V(00,11) + V(11,00))`. -/
theorem sign_flip (h : Matrix (Fin 2) (Fin 2) ℝ)
    (V : Matrix (Fin 2 × Fin 2) (Fin 2 × Fin 2) ℝ) (a b : ℝ) :
    oneMatrix (diagonal ![a, b]) = oneMatrix (diagonal ![a, -b]) ∧
      energy h V (diagonal ![a, b]) - energy h V (diagonal ![a, -b])
        = 2 * a * b * (V (0, 0) (1, 1) + V (1, 1) (0, 0)) := by
  constructor
  · ext i j
    fin_cases i <;> fin_cases j <;>
      simp [oneMatrix, Matrix.mul_apply, Matrix.diagonal_apply]
  · rw [energy_diagonal, energy_diagonal]
    simp only [lowdinShull, Fin.sum_univ_two, Matrix.cons_val_zero, Matrix.cons_val_one]
    ring

end

end LowdinShullSinglet
```

`Fin 2` is the label set $\{0,1\}$, and `![a, b]` lists two amplitudes. Changing $b$ to $-b$ leaves the one-matrix $\mathrm{diag}(a^2,b^2)$ as it was. In the energy, all terms with $a^2$ or $b^2$ cancel from the difference, and the cross terms add:

$$E(a,b)-E(a,-b)=2ab\,\bigl(V(00,11)+V(11,00)\bigr).$$

The proof checks the one-matrix entry by entry with `fin_cases`, then applies `energy_diagonal` twice and leaves the algebra to `ring`. The identity holds for all real $a,b$; physical states have $a^2+b^2=1$.

Two states with the same one-matrix can therefore differ in energy. For Coulomb repulsion both matrix elements equal the exchange integral, which is positive, so opposite signs of the two amplitudes give the lower energy. In the opening example, this flip leads from $(\chi_+\chi_+-\chi_-\chi_-)/\sqrt2$, with one electron in each of $\chi_0$ and $\chi_1$, to $(\chi_+\chi_++\chi_-\chi_-)/\sqrt2=(\chi_0\chi_0+\chi_1\chi_1)/\sqrt2$, where the electrons are either both in $\chi_0$ or both in $\chi_1$.

```lean
#print axioms LowdinShullSinglet.lowdin_shull
#print axioms LowdinShullSinglet.energy_of_occupations
#print axioms LowdinShullSinglet.lower_bound_iff
#print axioms LowdinShullSinglet.sign_flip
```

```
'LowdinShullSinglet.lowdin_shull' depends on axioms: [propext, Classical.choice, Quot.sound]
'LowdinShullSinglet.energy_of_occupations' depends on axioms: [propext, Classical.choice, Quot.sound]
'LowdinShullSinglet.lower_bound_iff' depends on axioms: [propext, Classical.choice, Quot.sound]
'LowdinShullSinglet.sign_flip' depends on axioms: [propext, Classical.choice, Quot.sound]
```
